import Mathlib

/-!
# Ruthenium loss from RuO₂ in dry and humid oxygen

A film of pure solid RuO₂ (activity 1) is in equilibrium with an ideal gas that carries ruthenium away only as RuO₃, RuO₄ and RuO₂(OH)₂. K3, K4 and Kh are the equilibrium constants for forming one molecule of each, in this order, from solid RuO₂, O₂ and, for the hydroxide, H₂O. All pressures are divided by 1 bar: x and y are O₂ pressures in two runs, and w is the steam pressure. The vapour pressures at oxygen pressure x are K3·√x, K4·x and Kh·w·√x; a dry run has only the first two. Compared runs share the temperature and the volume of hot gas, so losses are proportional to the total ruthenium pressure. The enhancement is the wet/dry loss ratio at equal oxygen pressure, minus 1, which is Kh·w/(K3 + K4·√x).
-/

open Real

namespace RutheniumLossFromRuoInDry

/-- The dry ruthenium pressure divided by the square root of the oxygen pressure differs between two runs, at x and y, by K4 times the difference of the square roots √x and √y. -/
theorem dry_pressure_over_sqrt_oxygen_sub (K3 K4 x y : ℝ) (hK3 : 0 < K3) (hK4 : 0 < K4) (hx : 0 < x) (hy : 0 < y) :
    (K3 * √x + K4 * x) / √x - (K3 * √y + K4 * y) / √y = K4 * (√x - √y) := by
  grind

/-- At fixed steam pressure w, the derivative of the enhancement with respect to the oxygen pressure x is −Kh·K4·w/(2√x·(K3 + K4·√x)²). -/
theorem deriv_enhancement_wrt_oxygen (K3 K4 Kh x w : ℝ) (hK3 : 0 < K3) (hK4 : 0 < K4) (hKh : 0 < Kh) (hx : 0 < x) (hw : 0 < w) :
    deriv (fun x ↦ Kh * w / (K3 + K4 * √x)) x = (-Kh) * K4 * w / (2 * √x * (K3 + K4 * √x) ^ 2) := by
  have hder : HasDerivAt (fun x ↦ Kh * w / (K3 + K4 * √x)) _ x :=
    (hasDerivAt_const _ (Kh * w)).fun_div ((((hasDerivAt_id' _).sqrt (by positivity)).const_mul K4).const_add K3) (by positivity)
  rw [hder.deriv]
  field_simp
  ring

/-- The hydroxide constant at which a wet run at oxygen pressure y loses as much ruthenium as a dry run at x is the difference of the dry ruthenium pressures at x and y, divided by w·√y. This quotient equals (√x − √y)·(K3 + K4·(√x + √y))/(w·√y). -/
theorem hidden_hydroxide_constant_factored (K3 K4 x y w : ℝ) (hK3 : 0 < K3) (hK4 : 0 < K4) (hx : 0 < x) (hy : 0 < y) (hw : 0 < w) :
    (K3 * √x + K4 * x - (K3 * √y + K4 * y)) / (w * √y) = (√x - √y) * (K3 + K4 * (√x + √y)) / (w * √y) := by
  grind

end RutheniumLossFromRuoInDry
